import Mathlib

/-!
# Temperature derivatives and the Brownian factor in lower bounds on the four-point susceptibility

A liquid's correlation function C bounds the four-point susceptibility from below through (T∂C/∂T)². T is temperature, t time, τ relaxation time, k Boltzmann's constant.

Stretched decay: C = f·exp(−x), x = (t/τ)^β, with β constant. Then T∂C/∂T is proportional to (x + a)·exp(−x), where a = (d ln f/d ln τ)/β measures amplitude drift.

Relaxation law: ln(τ/τ₀) = a/(u − g), with u temperature, a activation energy over k, g the divergence temperature T₀, and w = T − T₀.

Brownian dynamics: u = kT, d is the temperature-independent bare diffusion coefficient, g the mean potential curvature per particle, a the configurational heat capacity per particle over k. The derivative of a trajectory's log-weight with respect to 1/(kT) has variance u²a + d·t·u·g/2 per particle. One coordinate in a harmonic well of stiffness g has autocorrelation C = (u/g)·exp(−d·g·t/u).
-/

open Real

namespace TemperatureDerivativesAndTheBrownianFactor

/-- For an amplitude drift a > 0, the shape (x + a)·exp(−x) of the temperature response has zero derivative at x = 1 − a. -/
theorem response_stationary_point_with_amplitude_drift (a : ℝ) (ha : 0 < a) :
    deriv (fun x ↦ (x + a) * exp (-x)) (1 - a) = 0 := by
  have hder : HasDerivAt (fun x ↦ (x + a) * exp (-x)) _ (1 - a) :=
    ((hasDerivAt_id' _).add_const a).fun_mul (hasDerivAt_id' _).fun_neg.exp
  rw [hder.deriv]
  ring

/-- For the law ln(τ/τ₀) = a/(T − g), the slope −d ln τ/d ln T at T = g + w equals ℓ(1 + ℓ/ℓ_×), where ℓ = a/w and ℓ_× = a/g. -/
theorem log_temperature_slope_of_relaxation_time (a g w : ℝ) (ha : 0 < a) (hg : 0 < g) (hw : 0 < w) (hne : g + w - g ≠ 0) :
    (-(g + w)) * deriv (fun u ↦ a / (u - g)) (g + w) = a / w * (1 + a / w / (a / g)) := by
  have hder : HasDerivAt (fun u ↦ a / (u - g)) _ (g + w) :=
    (hasDerivAt_const _ a).fun_div ((hasDerivAt_id' _).sub_const g) (by positivity)
  rw [hder.deriv]
  field_simp
  ring

/-- The Brownian variance expression u²a + d·t·u·g/2 equals its initial value u²a times 1 + t/t_×, with crossover time t_× = 2au/(d·g). -/
theorem brownian_variance_factorization (t u a d g : ℝ) (ht : 0 < t) (hu : 0 < u) (ha : 0 < a) (hd : 0 < d) (hg : 0 < g) :
    u ^ 2 * a + d * t * u * g / 2 = u ^ 2 * a * (1 + t / (2 * a * u / (d * g))) := by
  field_simp

/-- The harmonic-well autocorrelation C = (u/g)·exp(−s), with s = d·g·t/u, satisfies u·∂C/∂u = (1 + s)·C at fixed t, d and g. Since u = kT, the left side is T∂C/∂T. -/
theorem harmonic_well_temperature_response (t u d g : ℝ) (ht : 0 < t) (hu : 0 < u) (hd : 0 < d) (hg : 0 < g) :
    u * deriv (fun u ↦ u / g * exp ((-d) * g * t / u)) u = (1 + d * g * t / u) * u / g * exp ((-d) * g * t / u) := by
  have hder : HasDerivAt (fun u ↦ u / g * exp ((-d) * g * t / u)) _ u :=
    ((hasDerivAt_id' _).div_const g).fun_mul ((hasDerivAt_const _ ((-d) * g * t)).fun_div (hasDerivAt_id' _) (by positivity)).exp
  rw [hder.deriv]
  field_simp
  ring

end TemperatureDerivativesAndTheBrownianFactor
